import Mathlib

/-!
# Kernels and truncation bound of the subtracted Kramers–Kronig relation

For a linear, causal, passive medium with Z electrons per atom, the scattering factor f = f₁ − i f₂ obeys f₁(E) = Z + (2/π) P∫₀^∞ u f₂(u)/(E² − u²) du (P: principal value). Subtracting this relation at an anchor energy E₀ eliminates Z. If the integral is cut off at U > E, E₀, the remainder of the subtracted relation lies between zero and B = G U²(E₀² − E²)/((U² − E²)(U² − E₀²)). Here G integrates the oscillator strength dg = (2/π) f₂(u) du/u above U.

The theorems are algebra and calculus steps of this derivation. In them, u is the photon energy integrated over, x = E, y = E₀, s = u², a = E² and w = U. Rw is the ratio of the subtracted to the unsubtracted kernel, each being the factor multiplying (2/π) u f₂(u).
-/

open Real

namespace KernelsAndTruncationBoundOfThe

/-- For positive energies u ≠ x, the terms 1/(u − x) and 1/(u + x), which arise from folding the negative energy axis onto the positive one, add up to 2u/(u² − x²). -/
theorem folded_kernel_eq (u x : ℝ) (hu : 0 < u) (hx : 0 < x) (hne : u - x ≠ 0) (hne1 : u ^ 2 - x ^ 2 ≠ 0) :
    1 / (u - x) + 1 / (u + x) = 2 * u / (u ^ 2 - x ^ 2) := by
  field_simp
  ring

/-- Away from the poles, the unsubtracted kernel 1/(x² − u²) at the photon energy x minus the same kernel at the anchor energy y equals the subtracted kernel (y² − x²)/((u² − x²)(u² − y²)). -/
theorem kernel_difference_eq_subtracted_kernel (u x y : ℝ) (hu : 0 < u) (hx : 0 < x) (hy : 0 < y) (hne : x ^ 2 - u ^ 2 ≠ 0)
    (hne1 : y ^ 2 - u ^ 2 ≠ 0) (hne2 : (u ^ 2 - x ^ 2) * (u ^ 2 - y ^ 2) ≠ 0) :
    1 / (x ^ 2 - u ^ 2) - 1 / (y ^ 2 - u ^ 2) = (y ^ 2 - x ^ 2) / ((u ^ 2 - x ^ 2) * (u ^ 2 - y ^ 2)) := by
  grind

/-- Away from the poles, the ratio Rw of the subtracted kernel to the unsubtracted kernel 1/(x² − u²) equals (x² − y²)/(u² − y²). -/
theorem subtracted_to_unsubtracted_kernel_ratio (u x y Rw : ℝ) (hu : 0 < u) (hx : 0 < x) (hy : 0 < y) (hne : 1 / (x ^ 2 - u ^ 2) ≠ 0)
    (hne1 : (u ^ 2 - x ^ 2) * (u ^ 2 - y ^ 2) ≠ 0) (hne2 : x ^ 2 - u ^ 2 ≠ 0)
    (hne3 : u ^ 2 - y ^ 2 ≠ 0)
    (eRw : Rw = (y ^ 2 - x ^ 2) / ((u ^ 2 - x ^ 2) * (u ^ 2 - y ^ 2)) / (1 / (x ^ 2 - u ^ 2))) :
    Rw = (x ^ 2 - y ^ 2) / (u ^ 2 - y ^ 2) := by
  subst eRw
  grind

/-- The factor s/((s − x²)(s − y²)), which weights the oscillator strength in the remainder integral of the subtracted relation, has the derivative −(s² − x²y²)/((s − x²)²(s − y²)²) with respect to s = u², away from its poles. -/
theorem deriv_remainder_weight (x y s : ℝ) (hx : 0 < x) (hy : 0 < y) (hs : 0 < s) (hne : (s - x ^ 2) * (s - y ^ 2) ≠ 0)
    (hne1 : (s - x ^ 2) ^ 2 * (s - y ^ 2) ^ 2 ≠ 0) :
    deriv (fun s ↦ s / ((s - x ^ 2) * (s - y ^ 2))) s = (-(s ^ 2 - x ^ 2 * y ^ 2)) / ((s - x ^ 2) ^ 2 * (s - y ^ 2) ^ 2) := by
  have hder : HasDerivAt (fun s ↦ s / ((s - x ^ 2) * (s - y ^ 2))) _ s :=
    (hasDerivAt_id' _).fun_div (((hasDerivAt_id' _).sub_const (x ^ 2)).fun_mul ((hasDerivAt_id' _).sub_const (y ^ 2))) hne
  rw [hder.deriv]
  ring

/-- With the anchor at zero energy, the expression for B/G, the truncation bound per unit oscillator strength above the cutoff w, reduces to −a/(w² − a), where a is the squared photon energy and a ≠ w². -/
theorem truncation_bound_factor_at_zero_anchor (a w : ℝ) (ha : 0 < a) (hw : 0 < w) (hne : (w ^ 2 - a) * (w ^ 2 - 0) ≠ 0)
    (hne1 : w ^ 2 - a ≠ 0) :
    w ^ 2 * (0 - a) / ((w ^ 2 - a) * (w ^ 2 - 0)) = (-a) / (w ^ 2 - a) := by
  field_simp
  ring

end KernelsAndTruncationBoundOfThe
